import Mathlib

/-!
# Level coupled to a semi-elliptic band: the quadratic for the resonance pole

In the Friedrichs–Fano model, a discrete level of energy E₀ is embedded in a continuum band −W ≤ E ≤ W, with energies measured from the band centre. For semi-elliptic coupling of dimensionless strength g, the self-energy just above the band is Λ − iΔ, with Λ(E) = gE and Δ(E) = g√(W² − E²). The spectral density of the level is Δ/(π[(E − E₀ − Λ)² + Δ²]). The second-sheet pole z of its Green function obeys (1 − g)z − E₀ = −ig√(W² − z²); squaring this condition gives a quadratic equation in z.

The theorems are algebraic identities for this quadratic. In them zz is a real energy E, es is the uncoupled level energy E₀, ws is the band half-width W, and gs is the coupling strength g. All four are taken real and positive.
-/

open Real

namespace LevelCoupledToASemiElliptic

/-- The expression ((1 − g)E − E₀)² + g²(W² − E²), which inside the band is the denominator (E − E₀ − Λ)² + Δ² of the spectral density, equals the quadratic (1 − 2g)E² − 2(1 − g)E₀E + E₀² + g²W². -/
theorem spectral_density_denominator_eq_quadratic (zz es ws gs : ℝ) (hzz : 0 < zz) (hes : 0 < es) (hws : 0 < ws) (hgs : 0 < gs) :
    ((1 - gs) * zz - es) ^ 2 + gs ^ 2 * (ws ^ 2 - zz ^ 2) = (1 - 2 * gs) * zz ^ 2 - 2 * (1 - gs) * es * zz + es ^ 2 + gs ^ 2 * ws ^ 2 := by
  ring

/-- The discriminant of the squared pole condition (1 − 2g)z² − 2(1 − g)E₀z + E₀² + g²W² = 0 equals −4g²((1 − 2g)W² − E₀²). -/
theorem pole_quadratic_discriminant (es ws gs : ℝ) (hes : 0 < es) (hws : 0 < ws) (hgs : 0 < gs) :
    4 * (1 - gs) ^ 2 * es ^ 2 - 4 * (1 - 2 * gs) * (es ^ 2 + gs ^ 2 * ws ^ 2) = (-4) * gs ^ 2 * ((1 - 2 * gs) * ws ^ 2 - es ^ 2) := by
  ring

end LevelCoupledToASemiElliptic
